import Mathlib

/-!
# Shape invariance of the Morse and Eckart potentials and the s levels of a screened donor

A superpotential W defines Q = d/dx+W, Q† = −d/dx+W and partner Hamiltonians Q†Q, QQ† with potentials V∓ = W²∓W′ (prime: d/dx). Throughout, x and all parameters are positive.

Morse potential: WM = Am−Bm·exp(−al·x) is the superpotential and VMp its V₊; phM and phM1 are unnormalised solutions of Qφ = 0 for parameters Am and Am−al; psM1 = (2Am−al−2Bm·exp(−al·x))·phM1.

Eckart family: Wa = kap−a·y is the superpotential, with y = 1/(eˣ−1) and kap = κ(a) = (g−a²)/(2a); Vm and Vp are its V₋ and V₊; q is another value of a.

At a = 1, Vm−kap² is the Hulthén potential −g·y of a screened donor, with x = r/λ, screening length λ, g = 2λ/r_B and energy unit 4E_B/g² (r_B, E_B: effective Bohr radius and Rydberg energy). Its s level N, bound for N² < g, has energy −κ(N)².
-/

open Real

namespace ShapeInvarianceOfTheMorseAnd

/-- The Morse partner potential V₊ with parameter Am equals V₋ with parameter Am − al plus the constant remainder Am² − (Am − al)². -/
theorem morse_shape_invariance (x Am Bm al WM VMp : ℝ) (hx : 0 < x) (hAm : 0 < Am) (hBm : 0 < Bm) (hal : 0 < al)
    (eWM : WM = Am - Bm * exp ((-al) * x))
    (eVMp : VMp = WM ^ 2 + deriv (fun x ↦ Am - Bm * exp ((-al) * x)) x) :
    VMp = (Am - al - Bm * exp ((-al) * x)) ^ 2 - deriv (fun x ↦ Am - al - Bm * exp ((-al) * x)) x + Am ^ 2 - (Am - al) ^ 2 := by
  subst eVMp eWM
  have hder1 : HasDerivAt (fun x ↦ Am - Bm * exp ((-al) * x)) _ x :=
    (((hasDerivAt_id' _).const_mul (-al)).exp.const_mul Bm).const_sub Am
  have hder2 : HasDerivAt (fun x ↦ Am - al - Bm * exp ((-al) * x)) _ x :=
    (((hasDerivAt_id' _).const_mul (-al)).exp.const_mul Bm).const_sub (Am - al)
  rw [hder1.deriv, hder2.deriv]
  ring

/-- The function phM = exp(−Am·x − (Bm/al)·exp(−al·x)) satisfies −phM′ = WM·phM, which is the zero-mode equation Qφ = 0. -/
theorem morse_zero_mode_equation (x Am Bm al WM phM : ℝ) (hx : 0 < x) (hAm : 0 < Am) (hBm : 0 < Bm) (hal : 0 < al)
    (eWM : WM = Am - Bm * exp ((-al) * x))
    (ephM : phM = exp ((-Am) * x - Bm / al * exp ((-al) * x))) :
    -deriv (fun x ↦ exp ((-Am) * x - Bm / al * exp ((-al) * x))) x = WM * phM := by
  subst ephM eWM
  have hder : HasDerivAt (fun x ↦ exp ((-Am) * x - Bm / al * exp ((-al) * x))) _ x :=
    (((hasDerivAt_id' _).const_mul (-Am)).fun_sub (((hasDerivAt_id' _).const_mul (-al)).exp.const_mul (Bm / al))).exp
  rw [hder.deriv]
  field_simp
  ring

/-- Applying Q† = −d/dx + WM to phM1, the zero-mode solution for parameter Am − al, gives psM1 = (2Am − al − 2Bm·exp(−al·x))·phM1. -/
theorem morse_raising_operator_on_shifted_zero_mode (x Am Bm al WM phM1 psM1 : ℝ) (hx : 0 < x) (hAm : 0 < Am) (hBm : 0 < Bm) (hal : 0 < al)
    (eWM : WM = Am - Bm * exp ((-al) * x))
    (ephM1 : phM1 = exp ((-(Am - al)) * x - Bm / al * exp ((-al) * x)))
    (epsM1 : psM1 = (2 * Am - al - 2 * Bm * exp ((-al) * x)) * phM1) :
    (-deriv (fun x ↦ exp ((-(Am - al)) * x - Bm / al * exp ((-al) * x))) x) + WM * phM1 = psM1 := by
  subst epsM1 ephM1 eWM
  have hder : HasDerivAt (fun x ↦ exp ((-(Am - al)) * x - Bm / al * exp ((-al) * x))) _ x :=
    (((hasDerivAt_id' _).const_mul (-(Am - al))).fun_sub (((hasDerivAt_id' _).const_mul (-al)).exp.const_mul (Bm / al))).exp
  rw [hder.deriv]
  field_simp
  ring

/-- The function y = 1/(eˣ − 1) satisfies y′ = −y(1 + y). -/
theorem hulthen_function_derivative (x y : ℝ) (hx : 0 < x) (hne : exp x - 1 ≠ 0) (ey : y = 1 / (exp x - 1)) :
    deriv (fun x ↦ 1 / (exp x - 1)) x = (-y) * (1 + y) := by
  subst ey
  have hder : HasDerivAt (fun x ↦ 1 / (exp x - 1)) _ x :=
    (hasDerivAt_const _ 1).fun_div ((hasDerivAt_id' _).exp.sub_const 1) hne
  rw [hder.deriv]
  field_simp
  ring

/-- The potential V₋ = W² − W′ of the superpotential Wa equals kap² + a(a − 1)·y(1 + y) − g·y. -/
theorem eckart_minus_potential_formula (x a g kap y Wa Vm : ℝ) (hx : 0 < x) (ha : 0 < a) (hg : 0 < g) (hne : exp x - 1 ≠ 0)
    (ekap : kap = (g - a ^ 2) / (2 * a)) (ey : y = 1 / (exp x - 1)) (eWa : Wa = kap - a * y)
    (eVm : Vm = Wa ^ 2 - deriv (fun x ↦ (g - a ^ 2) / (2 * a) - a * (1 / (exp x - 1))) x) :
    Vm = kap ^ 2 + a * (a - 1) * y * (1 + y) - g * y := by
  subst eVm eWa ey ekap
  have hder : HasDerivAt (fun x ↦ (g - a ^ 2) / (2 * a) - a * (1 / (exp x - 1))) _ x :=
    (((hasDerivAt_const _ 1).fun_div ((hasDerivAt_id' _).exp.sub_const 1) hne).const_mul a).const_sub ((g - a ^ 2) / (2 * a))
  rw [hder.deriv]
  field_simp
  ring

/-- The potential V₊ = W² + W′ of the superpotential Wa equals kap² + a(a + 1)·y(1 + y) − g·y. -/
theorem eckart_plus_potential_formula (x a g kap y Wa Vp : ℝ) (hx : 0 < x) (ha : 0 < a) (hg : 0 < g) (hne : exp x - 1 ≠ 0)
    (ekap : kap = (g - a ^ 2) / (2 * a)) (ey : y = 1 / (exp x - 1)) (eWa : Wa = kap - a * y)
    (eVp : Vp = Wa ^ 2 + deriv (fun x ↦ (g - a ^ 2) / (2 * a) - a * (1 / (exp x - 1))) x) :
    Vp = kap ^ 2 + a * (a + 1) * y * (1 + y) - g * y := by
  subst eVp eWa ey ekap
  have hder : HasDerivAt (fun x ↦ (g - a ^ 2) / (2 * a) - a * (1 / (exp x - 1))) _ x :=
    (((hasDerivAt_const _ 1).fun_div ((hasDerivAt_id' _).exp.sub_const 1) hne).const_mul a).const_sub ((g - a ^ 2) / (2 * a))
  rw [hder.deriv]
  field_simp
  ring

/-- The Eckart partner potential V₊ with parameter a equals V₋ with parameter a + 1 plus the constant remainder κ(a)² − κ(a + 1)². -/
theorem eckart_shape_invariance (x a g kap y Wa Vp : ℝ) (hx : 0 < x) (ha : 0 < a) (hg : 0 < g) (hne : exp x - 1 ≠ 0)
    (ekap : kap = (g - a ^ 2) / (2 * a)) (ey : y = 1 / (exp x - 1)) (eWa : Wa = kap - a * y)
    (eVp : Vp = Wa ^ 2 + deriv (fun x ↦ (g - a ^ 2) / (2 * a) - a * (1 / (exp x - 1))) x) :
    Vp = ((g - (a + 1) ^ 2) / (2 * (a + 1)) - (a + 1) * (1 / (exp x - 1))) ^ 2 - deriv (fun x ↦ (g - (a + 1) ^ 2) / (2 * (a + 1)) - (a + 1) * (1 / (exp x - 1))) x + kap ^ 2 - ((g - (a + 1) ^ 2) / (2 * (a + 1))) ^ 2 := by
  subst eVp eWa ey ekap
  have hder1 : HasDerivAt (fun x ↦ (g - a ^ 2) / (2 * a) - a * (1 / (exp x - 1))) _ x :=
    (((hasDerivAt_const _ 1).fun_div ((hasDerivAt_id' _).exp.sub_const 1) hne).const_mul a).const_sub ((g - a ^ 2) / (2 * a))
  have hder2 : HasDerivAt (fun x ↦ (g - (a + 1) ^ 2) / (2 * (a + 1)) - (a + 1) * (1 / (exp x - 1))) _ x :=
    (((hasDerivAt_const _ 1).fun_div ((hasDerivAt_id' _).exp.sub_const 1) hne).const_mul (a + 1)).const_sub ((g - (a + 1) ^ 2) / (2 * (a + 1)))
  rw [hder1.deriv, hder2.deriv]
  field_simp
  ring

/-- The quantity (4/g²)·kap² equals (1 − a²/g)²/a². For a bound s level N = a, this is the expression for the binding energy in units of E_B. -/
theorem binding_energy_expression_in_rydberg_units (a g kap : ℝ) (ha : 0 < a) (hg : 0 < g) (ekap : kap = (g - a ^ 2) / (2 * a)) :
    4 / g ^ 2 * kap ^ 2 = (1 - a ^ 2 / g) ^ 2 / a ^ 2 := by
  subst ekap
  field_simp
  ring

/-- The energy difference κ(a)² − κ(q)² factorises as (q² − a²)((g/q)² − a²)/(4a²). -/
theorem eckart_energy_difference_factorisation (a g q kap : ℝ) (ha : 0 < a) (hg : 0 < g) (hq : 0 < q)
    (ekap : kap = (g - a ^ 2) / (2 * a)) :
    kap ^ 2 - ((g - q ^ 2) / (2 * q)) ^ 2 = (q ^ 2 - a ^ 2) * ((g / q) ^ 2 - a ^ 2) / (4 * a ^ 2) := by
  subst ekap
  field_simp
  ring

/-- The expression −(1 − a²/g)²/a² for the energy of s level N = a, in units of E_B, is the sum of the hydrogenic term −1/a², a term 2/g independent of a, and the term −a²/g². -/
theorem level_energy_expression_expanded (a g : ℝ) (ha : 0 < a) (hg : 0 < g) :
    (-(1 - a ^ 2 / g) ^ 2) / a ^ 2 = (-1) / a ^ 2 + 2 / g - a ^ 2 / g ^ 2 := by
  field_simp
  ring

end ShapeInvarianceOfTheMorseAnd
